import Mathlib

/-!
# Composition of a GeTe–Sb₂Te₃ film grown by atomic layer deposition supercycles

An atomic layer deposition supercycle alternates cycles that add GeTe with cycles that add Sb₂Te₃. In a self-limiting dose of duration t, empty surface sites react at a constant rate k; the filled fraction θ starts at zero.

A and B are the numbers of GeTe and Sb₂Te₃ formula units deposited per unit area, and r = A/B. If every atom stays in the film, it holds A = rB atoms of Ge, 2B of Sb and A + 3B of Te per unit area. The atom fractions, averaged over the whole film, are x_Ge = r/(2r + 5), x_Sb = 2/(2r + 5) and x_Te = (r + 3)/(2r + 5).

The last theorem allows an exchange: y is the number of events per unit area in which three Ge atoms replace two Sb atoms while the Te stays.
-/

open Real

namespace CompositionOfAGeteSbTe

/-- The filled fraction of sites θ(t) = 1 − exp(−kt) satisfies dθ/dt = k(1 − θ). -/
theorem site_coverage_satisfies_rate_equation (k t : ℝ) (hk : 0 < k) (ht : 0 < t) :
    deriv (fun t ↦ 1 - exp ((-k) * t)) t = k * (1 - (1 - exp ((-k) * t))) := by
  have hder : HasDerivAt (fun t ↦ 1 - exp ((-k) * t)) _ t :=
    ((hasDerivAt_id' _).const_mul (-k)).exp.const_sub 1
  rw [hder.deriv]
  ring

/-- The Ge count rB divided by the total count of Ge, Sb and Te atoms equals r/(2r + 5). -/
theorem ge_fraction_from_atom_counts (r B : ℝ) (hr : 0 < r) (hB : 0 < B) :
    r * B / (r * B + 2 * B + (r * B + 3 * B)) = r / (2 * r + 5) := by
  field_simp
  ring

/-- The Sb count 2B divided by the total atom count equals 2/(2r + 5). -/
theorem sb_fraction_from_atom_counts (r B : ℝ) (hr : 0 < r) (hB : 0 < B) :
    2 * B / (r * B + 2 * B + (r * B + 3 * B)) = 2 / (2 * r + 5) := by
  field_simp
  ring

/-- The Te count rB + 3B divided by the total atom count equals (r + 3)/(2r + 5). -/
theorem te_fraction_from_atom_counts (r B : ℝ) (hr : 0 < r) (hB : 0 < B) :
    (r * B + 3 * B) / (r * B + 2 * B + (r * B + 3 * B)) = (r + 3) / (2 * r + 5) := by
  field_simp
  ring

/-- For r > 0, the Te fraction exceeds 1/2 by 1/(2(2r + 5)). -/
theorem te_fraction_gap_above_one_half (r : ℝ) (hr : 0 < r) :
    (r + 3) / (2 * r + 5) - 1 / 2 = 1 / (2 * (2 * r + 5)) := by
  field_simp
  ring

/-- For r > 0, the Te fraction falls short of 3/5 by r/(5(2r + 5)). -/
theorem te_fraction_gap_below_three_fifths (r : ℝ) (hr : 0 < r) :
    3 / 5 - (r + 3) / (2 * r + 5) = r / (5 * (2 * r + 5)) := by
  field_simp
  ring

/-- The formula-unit ratio is recovered from the Te fraction as r = (3 − 5x_Te)/(2x_Te − 1), provided the denominator is nonzero. -/
theorem formula_unit_ratio_from_te_fraction (r : ℝ) (hr : 0 < r) (hne : 2 * ((r + 3) / (2 * r + 5)) - 1 ≠ 0) :
    (3 - 5 * ((r + 3) / (2 * r + 5))) / (2 * ((r + 3) / (2 * r + 5)) - 1) = r := by
  field_simp
  ring

/-- For every r > 0, the atom fractions satisfy 2x_Te = 2x_Ge + 3x_Sb, the equation of the GeTe–Sb₂Te₃ pseudobinary line. -/
theorem fractions_lie_on_pseudobinary_line (r : ℝ) (hr : 0 < r) :
    2 * (r + 3) / (2 * r + 5) = 2 * r / (2 * r + 5) + 3 * 2 / (2 * r + 5) := by
  ring

/-- The Te and Sb fractions are related by x_Te = 1/2 + x_Sb/4. -/
theorem te_fraction_linear_in_sb_fraction (r : ℝ) (hr : 0 < r) :
    1 / 2 + 2 / (2 * r + 5) / 4 = (r + 3) / (2 * r + 5) := by
  field_simp
  ring

/-- The Te and Ge fractions are related by x_Te = 3/5 − x_Ge/5. -/
theorem te_fraction_linear_in_ge_fraction (r : ℝ) (hr : 0 < r) :
    3 / 5 - r / (2 * r + 5) / 5 = (r + 3) / (2 * r + 5) := by
  field_simp
  ring

/-- The square of 2r + 5, the common denominator of the atom fractions, minus 40r equals (2r − 5)². -/
theorem squared_denominator_minus_forty_r_is_square (r : ℝ) (hr : 0 < r) :
    (2 * r + 5) ^ 2 - 40 * r = (2 * r - 5) ^ 2 := by
  ring

/-- The formula-unit numbers A′ = A + 3y and B′ = B − y after y exchange events per unit area give the same Te count as before: A′ + 3B′ = A + 3B. -/
theorem exchange_preserves_te_count (A B y : ℝ) (hA : 0 < A) (hB : 0 < B) (hy : 0 < y) :
    A + 3 * y + 3 * (B - y) = A + 3 * B := by
  ring

end CompositionOfAGeteSbTe
